import Mathlib

/-!
# Photon reabsorption and external yield in a quantum-dot film

In a film of quantum dots, an excited dot emits a photon with probability q and otherwise decays without emission. An emitted photon is reabsorbed by another dot with probability a, lost to parasitic absorption with probability p, or escapes with probability 1 − a − p. Every reabsorbed photon excites one dot, which again emits with probability q. The probabilities a and p are the same in every generation of photons, and a·q < 1. The external yield, the mean number of escaping photons per initially excited dot, is then q(1 − a − p)/(1 − a·q).
-/

open Real

namespace PhotonReabsorptionAndExternalYieldIn

/-- The probabilities that an initial excitation ends in the first generation by photon escape, parasitic absorption or non-radiative decay add up to 1 − a·q. -/
theorem first_generation_fates_sum (a p q : ℝ) (ha : 0 < a) (hp : 0 < p) (hq : 0 < q) :
    q * (1 - a - p) + q * p + (1 - q) = 1 - a * q := by
  ring

/-- With q = 1 and p = 0, the formula for the external yield gives 1 for any positive a other than 1. -/
theorem external_yield_eq_one_without_losses (a : ℝ) (ha : 0 < a) (hne : 1 - a * 1 ≠ 0) :
    1 * (1 - a) / (1 - a * 1) = 1 := by
  grind

end PhotonReabsorptionAndExternalYieldIn
